import Mathlib

/-!
# Slope conditions for a power rail with a test current between two vias

A straight power rail with resistance r per length is connected to a supply plane at one potential by identical vias, each of resistance Rv, with centre-to-centre spacing s. The rail continues without end in both directions. The cells on the rail are idle, and a test current is drawn at distance a from the left via of one span, between the vias at 0 and s. The drop is the potential of the plane minus that of the rail. Aa and Bb are the drops per unit test current at the vias at 0 and s. The dimensionless ratio kap is r·s/Rv, and lam = 1 + kap/2 − √(kap + kap²/4) is the factor by which the drop changes from one via to the next, going away from the loaded span. The expressions for Aa and Bb are premises, as are lam ≠ 0 and 1 − lam² ≠ 0.
-/

open Real

namespace SlopeConditionsForAPowerRail

/-- The given expressions for the via drops per unit test current satisfy the simplified slope condition at the via at 0, Aa/lam − Bb = r·(s − a). -/
theorem via_drops_satisfy_slope_condition_at_left_via (a s r Rv kap lam Aa Bb : ℝ) (ha : 0 < a) (hs : 0 < s) (hr : 0 < r) (hRv : 0 < Rv)
    (hne : 1 - lam ^ 2 ≠ 0) (hne1 : lam ≠ 0) (ekap : kap = r * s / Rv)
    (elam : lam = 1 + kap / 2 - √(kap + kap ^ 2 / 4))
    (eAa : Aa = lam * r * (s - a + lam * a) / (1 - lam ^ 2))
    (eBb : Bb = lam * r * (a + lam * (s - a)) / (1 - lam ^ 2)) :
    Aa / lam - Bb = r * (s - a) := by
  subst eBb eAa elam ekap
  grind

/-- The given expressions for the via drops per unit test current satisfy the simplified slope condition at the via at s, Bb/lam − Aa = r·a. -/
theorem via_drops_satisfy_slope_condition_at_right_via (a s r Rv kap lam Aa Bb : ℝ) (ha : 0 < a) (hs : 0 < s) (hr : 0 < r) (hRv : 0 < Rv)
    (hne : 1 - lam ^ 2 ≠ 0) (hne1 : lam ≠ 0) (ekap : kap = r * s / Rv)
    (elam : lam = 1 + kap / 2 - √(kap + kap ^ 2 / 4))
    (eAa : Aa = lam * r * (s - a + lam * a) / (1 - lam ^ 2))
    (eBb : Bb = lam * r * (a + lam * (s - a)) / (1 - lam ^ 2)) :
    Bb / lam - Aa = r * a := by
  subst eBb eAa elam ekap
  grind

end SlopeConditionsForAPowerRail
